import Mathlib

/-!
# Silica activity and silicon volatility of a La₂SiO₅/La₂Si₂O₇ pair in steam

La₂SiO₅ and La₂Si₂O₇, linked by La₂SiO₅ + SiO₂ = La₂Si₂O₇, are in equilibrium with an ideal gas containing steam, SiO(OH)₂ and Si(OH)₄. Reaction enthalpies and entropies are temperature-independent.

Here t is the temperature, y the steam pressure over the standard pressure p°, and z the activity of La₂Si₂O₇ over that of La₂SiO₅. HH = ΔH/R and SS = ΔS/R belong to the reaction above (R is the gas constant). Likewise HA, SA and HB, SB are the enthalpy and entropy, divided by R, of forming SiO(OH)₂ and Si(OH)₄, respectively, from silica and steam.

The following expressions are premises. The silica activity a obeys ln a = ln z + (HH − t·SS)/t; the protection factor is P = 1/a. Over pure silica, the two monomers' pressures divided by p° are term1 = exp(SA − HA/t)·y and term2 = exp(SB − HB/t)·y². Over the pair, their total is p_Si = a·p°·(term1 + term2).
-/

open Real

namespace SilicaActivityAndSiliconVolatilityOf

/-- At fixed activity ratio z, the derivative of ln P with respect to the temperature t is HH/t², that is ΔH/(Rt²). -/
theorem log_protection_factor_deriv_temperature (t z HH SS : ℝ) (ht : 0 < t) (hz : 0 < z) :
    deriv (fun t ↦ -(log z + (HH - t * SS) / t)) t = HH / t ^ 2 := by
  have hder : HasDerivAt (fun t ↦ -(log z + (HH - t * SS) / t)) _ t :=
    (((((hasDerivAt_id' _).mul_const SS).const_sub HH).fun_div (hasDerivAt_id' _) (by positivity)).const_add (log z)).fun_neg
  rw [hder.deriv]
  ring

/-- At fixed temperature, reaction entropy and activity ratio, the derivative of ln P with respect to HH = ΔH/R is −1/t. -/
theorem log_protection_factor_deriv_reaction_enthalpy (t z HH SS : ℝ) (ht : 0 < t) (hz : 0 < z) :
    deriv (fun HH ↦ -(log z + (HH - t * SS) / t)) HH = (-1) / t := by
  have hder : HasDerivAt (fun HH ↦ -(log z + (HH - t * SS) / t)) _ HH :=
    ((((hasDerivAt_id' _).sub_const (t * SS)).div_const t).const_add (log z)).fun_neg
  rw [hder.deriv]
  ring

/-- At fixed steam pressure and activity ratio, the derivative of ln(p_Si/p°) with respect to the temperature t is (H̄ − ΔH)/(Rt²). Here H̄/R is the mean of HA and HB, weighted by the two monomers' shares of p_Si. -/
theorem log_silicon_pressure_deriv_temperature (t y z HH SS HA HB SA SB term1 term2 : ℝ) (ht : 0 < t) (hy : 0 < y) (hz : 0 < z)
    (eterm1 : term1 = exp (SA - HA / t) * y) (eterm2 : term2 = exp (SB - HB / t) * y ^ 2) :
    deriv (fun t ↦ log z + (HH - t * SS) / t + log (exp (SA - HA / t) * y + exp (SB - HB / t) * y ^ 2)) t = ((term1 * HA + term2 * HB) / (term1 + term2) - HH) / t ^ 2 := by
  subst eterm2 eterm1
  have hder : HasDerivAt (fun t ↦ log z + (HH - t * SS) / t + log (exp (SA - HA / t) * y + exp (SB - HB / t) * y ^ 2)) _ t :=
    (((((hasDerivAt_id' _).mul_const SS).const_sub HH).fun_div (hasDerivAt_id' _) (by positivity)).const_add (log z)).fun_add ((((((hasDerivAt_const _ HA).fun_div (hasDerivAt_id' _) (by positivity)).const_sub SA).exp.mul_const y).fun_add ((((hasDerivAt_const _ HB).fun_div (hasDerivAt_id' _) (by positivity)).const_sub SB).exp.mul_const (y ^ 2))).log (by positivity))
  rw [hder.deriv]
  ring

/-- The logarithmic derivative of p_Si with respect to the steam pressure, at fixed temperature and activity ratio, is the mean number of water molecules consumed per monomer: 1 for SiO(OH)₂ and 2 for Si(OH)₄, weighted by their shares of p_Si. -/
theorem silicon_pressure_steam_exponent_eq_mean_water_number (t y z HH SS HA HB SA SB term1 term2 : ℝ) (ht : 0 < t) (hy : 0 < y) (hz : 0 < z)
    (eterm1 : term1 = exp (SA - HA / t) * y) (eterm2 : term2 = exp (SB - HB / t) * y ^ 2) :
    y * deriv (fun y ↦ log z + (HH - t * SS) / t + log (exp (SA - HA / t) * y + exp (SB - HB / t) * y ^ 2)) y = (term1 + 2 * term2) / (term1 + term2) := by
  subst eterm2 eterm1
  have hder : HasDerivAt (fun y ↦ log z + (HH - t * SS) / t + log (exp (SA - HA / t) * y + exp (SB - HB / t) * y ^ 2)) _ y :=
    ((((hasDerivAt_id' _).const_mul (exp (SA - HA / t))).fun_add (((hasDerivAt_id' _).fun_pow 2).const_mul (exp (SB - HB / t)))).log (by positivity)).const_add (log z + (HH - t * SS) / t)
  rw [hder.deriv]
  ring

/-- The logarithmic derivative of p_Si with respect to the activity ratio z of the two solids, at fixed temperature and steam pressure, is 1. -/
theorem silicon_pressure_activity_ratio_exponent_eq_one (t y z HH SS HA HB SA SB : ℝ) (ht : 0 < t) (hy : 0 < y) (hz : 0 < z) :
    z * deriv (fun z ↦ log z + (HH - t * SS) / t + log (exp (SA - HA / t) * y + exp (SB - HB / t) * y ^ 2)) z = 1 := by
  have hder : HasDerivAt (fun z ↦ log z + (HH - t * SS) / t + log (exp (SA - HA / t) * y + exp (SB - HB / t) * y ^ 2)) _ z :=
    (((hasDerivAt_id' _).log (by positivity)).add_const ((HH - t * SS) / t)).add_const (log (exp (SA - HA / t) * y + exp (SB - HB / t) * y ^ 2))
  rw [hder.deriv]
  field_simp

end SilicaActivityAndSiliconVolatilityOf
